import Mathlib

/-!
# A hole on the d-dimensional fcc lattice: band energy and closed walks

A hole hops with amplitude t > 0 between nearest neighbours ±eᵢ ± eⱼ (i < j) of the d-dimensional face-centred cubic lattice. Its band energy is ε = 4t Σ_{i<j} cos kᵢ cos kⱼ. Define x = √(2/d) Σ cos kᵢ and u = (2/d) Σ cos² kᵢ. For d = 4, k1,…,k4 are the wave-vector components, disp4 is ε/t, and x4, u4 are x, u.

As d → ∞ at fixed root-mean-square band width ts = t√(2d(d−1)), x becomes a standard normal variable and the energy tends in distribution to ex = ts(x² − 1)/√2.

Moments of the density of states count closed walks. Closed four-step walks using three axes have d(d−1)(d−2)/2 axis choices, 6 arrangements and 6·2·2 sign patterns; those using two have d(d−1)/2 axis choices and 6·6 sign patterns. These factors are taken as given, with d treated as real.
-/

open Real

namespace AHoleOnTheDDimensional

/-- In four dimensions, the band energy in units of the hopping amplitude equals 4(x4² − u4) at every wave vector. -/
theorem dispersion_as_square_in_four_dimensions (k1 k2 k3 k4 disp4 u4 x4 : ℝ)
    (edisp4 : disp4 = 4 * (cos k1 * cos k2 + cos k1 * cos k3 + cos k1 * cos k4 + cos k2 * cos k3 + cos k2 * cos k4 + cos k3 * cos k4))
    (eu4 : u4 = 2 / 4 * ((cos k1) ^ 2 + (cos k2) ^ 2 + (cos k3) ^ 2 + (cos k4) ^ 2))
    (ex4 : x4 = √(2 / 4) * (cos k1 + cos k2 + cos k3 + cos k4)) :
    disp4 = 4 * (x4 ^ 2 - u4) := by
  subst ex4 eu4 edisp4
  field_simp
  rw [Real.sq_sqrt (by positivity)]
  ring

/-- For positive x and band width ts, the energy ex = ts(x² − 1)/√2 satisfies 1 + √2·ex/ts = x². -/
theorem shifted_scaled_limit_energy_eq_square (x ts ex : ℝ) (hx : 0 < x) (hts : 0 < ts) (eex : ex = ts * (x ^ 2 - 1) / √2) :
    1 + √2 * ex / ts = x ^ 2 := by
  subst eex
  field_simp
  ring

/-- For d > 0, the products of the counting factors for closed four-step walks with three axes and with two axes add up to 72d(d−1)(d−2) + 18d(d−1). -/
theorem three_and_two_axis_walk_counts_sum (d : ℝ) (hd : 0 < d) :
    d * (d - 1) * (d - 2) / 2 * 6 * 6 * 2 * 2 + d * (d - 1) / 2 * 6 * 6 = 72 * d * (d - 1) * (d - 2) + 18 * d * (d - 1) := by
  ring

end AHoleOnTheDDimensional
